import Mathlib

/-!
# Rate identities for a hole trap with a hidden neutral state

A hole trap in the gate oxide of a pFET has three states in a line, C ⇄ M ⇄ G: C is positively charged, M is neutral and metastable, and G is the neutral ground state. The transition rates are constant and positive: es for hole emission (C → M), cs for hole capture (M → C), gs for the step M → G and hs for the return G → M.

The two nonzero decay rates r of the chain are the roots of r² − (es + cs + gs + hs)·r + (es·gs + es·hs + cs·hs) = 0. If the step M → G is switched off, a trap that starts in C or M is a two-state trap with decay rate es + cs and stationary probability cs/(es + cs) of being charged.
-/

open Real

namespace RateIdentitiesForAHoleTrap

/-- The discriminant of the quadratic equation for the two nonzero decay rates of the three-state trap equals (es + cs − gs − hs)² + 4·cs·gs. -/
theorem decay_rate_discriminant_eq (es cs gs hs : ℝ) (hes : 0 < es) (hcs : 0 < cs) (hgs : 0 < gs) (hhs : 0 < hs) :
    (es + cs + gs + hs) ^ 2 - 4 * (es * gs + es * hs + cs * hs) = (es + cs - gs - hs) ^ 2 + 4 * cs * gs := by
  ring

/-- For the two-state trap, the stationary probability of being neutral times the decay rate es + cs, minus the emission rate es, is zero. -/
theorem neutral_probability_mul_decay_rate_sub_emission_eq_zero (es cs : ℝ) (hes : 0 < es) (hcs : 0 < cs) :
    (1 - cs / (es + cs)) * (es + cs) - es = 0 := by
  field_simp
  ring

end RateIdentitiesForAHoleTrap
